import Mathlib

/-!
# Copper deposition on a rotating disk: depletion factor and differential resistance

Copper deposits steadily on a rotating disk with excess supporting electrolyte and a thin diffusion layer. To first order in the inverse Wagner number, surface depletion multiplies the x²ⁿ term (n ≥ 1) of the current distribution by 1/(1 + bs·ls), x being radial distance over disk radius. Here bs is the ratio of diffusion to charge-transfer resistance, and ls is that term's effective diffusion-layer thickness divided by the thickness for uniform current.

For cathodic Tafel kinetics, first order in copper ions, a uniform current density ii requires the overpotential bb·log(ii/(k0·(1 − ii/iLs))), with log the natural logarithm. Here bb = RT/(αF) (gas constant R, temperature T, cathodic transfer coefficient α, Faraday constant F), k0 is the exchange current density times the constant surface fraction left unblocked by a suppressor, and iLs is the limiting current density. Physically, ii < iLs.
-/

open Real

namespace CopperDepositionOnARotatingDisk

/-- For positive bs and ls, the depletion factor 1/(1 + bs·ls) equals its linear part 1 − bs·ls plus the remainder bs²·ls²/(1 + bs·ls). -/
theorem depletion_factor_eq_linear_part_add_remainder (bs ls : ℝ) (hbs : 0 < bs) (hls : 0 < ls) :
    1 / (1 + bs * ls) = 1 - bs * ls + bs ^ 2 * ls ^ 2 / (1 + bs * ls) := by
  field_simp
  ring

/-- For positive bb, k0, ii and iLs with ii ≠ iLs, the derivative of the steady overpotential with respect to the current density ii is bb/ii + bb/(iLs − ii). Below the limiting current, this differential resistance of unit area is the sum of the charge-transfer resistance bb/ii and the diffusion resistance bb/(iLs − ii). -/
theorem differential_resistance_eq_charge_transfer_add_diffusion (bb k0 ii iLs : ℝ) (hbb : 0 < bb) (hk0 : 0 < k0) (hii : 0 < ii) (hiLs : 0 < iLs)
    (hne : k0 * (1 - ii / iLs) ≠ 0) (hne1 : iLs - ii ≠ 0) :
    deriv (fun ii ↦ bb * log (ii / (k0 * (1 - ii / iLs)))) ii = bb / ii + bb / (iLs - ii) := by
  have hder : HasDerivAt (fun ii ↦ bb * log (ii / (k0 * (1 - ii / iLs)))) _ ii :=
    (((hasDerivAt_id' _).fun_div ((((hasDerivAt_id' _).div_const iLs).const_sub 1).const_mul k0) hne).log (by positivity)).const_mul bb
  rw [hder.deriv]
  field_simp
  ring

end CopperDepositionOnARotatingDisk
